import Mathlib

/-!
# Guaranteed decay rate of underdamped Langevin dynamics as a function of friction

A particle obeys underdamped Langevin dynamics in the reduced potential U = V/(k_BT), with reduced friction gam (γ). The equilibrium position density satisfies a Poincaré inequality with constant kap (κ), and KK (K) bounds |U″|; all three are positive here. BB is B = 1+K/κ, and MM is M = K+3κ.

The relative deviation h from the equilibrium phase-space density is measured by ‖h‖²+2εG, where G is a position–velocity cross term and epsf is ε = κγ/(γ²+M). This leads to the bound ‖h(t)‖ ≤ C·exp(−λt)·‖h(0)‖ in reduced time t, taken as given here. The guaranteed rate is λ(γ) = κγ/(2·den), where den is γ²+√κ·γ+M. The coefficient c in λ ≥ c·min(γ,1/γ) is cf, and lamc is λ for U = −cos x on a ring, where κ = K = 1.
-/

open Real

namespace GuaranteedDecayRateOfUnderdampedLangevin

/-- The parameter ε = κγ/(γ²+M) weighting the cross term satisfies 1/ε = γ/κ + (B+2)/γ. -/
theorem inverse_cross_term_weight_eq (gam kap KK BB MM epsf : ℝ) (hgam : 0 < gam) (hkap : 0 < kap) (hKK : 0 < KK)
    (eBB : BB = 1 + KK / kap) (eMM : MM = KK + 3 * kap)
    (eepsf : epsf = kap * gam / (gam ^ 2 + MM)) :
    1 / epsf = gam / kap + (BB + 2) / gam := by
  subst eepsf eMM eBB
  field_simp
  ring

/-- At friction γ = 1, the guaranteed rate λ equals the coefficient c = κ/(2(1+√κ+K+3κ)). -/
theorem guaranteed_rate_at_unit_friction (kap KK cf : ℝ) (hkap : 0 < kap) (hKK : 0 < KK)
    (ecf : cf = kap / (2 * (1 + √kap + KK + 3 * kap))) :
    kap * 1 / (2 * (1 ^ 2 + √kap * 1 + (KK + 3 * kap))) = cf := by
  subst ecf
  ring

/-- At fixed κ and K, the derivative of the guaranteed rate with respect to the friction is dλ/dγ = κ(M−γ²)/(2(γ²+√κ·γ+M)²). -/
theorem deriv_guaranteed_rate_wrt_friction (gam kap KK MM den : ℝ) (hgam : 0 < gam) (hkap : 0 < kap) (hKK : 0 < KK)
    (eMM : MM = KK + 3 * kap) (eden : den = gam ^ 2 + √kap * gam + MM) :
    deriv (fun gam ↦ kap * gam / (2 * (gam ^ 2 + √kap * gam + (KK + 3 * kap)))) gam = kap * (MM - gam ^ 2) / (2 * den ^ 2) := by
  subst eden eMM
  have hder : HasDerivAt (fun gam ↦ kap * gam / (2 * (gam ^ 2 + √kap * gam + (KK + 3 * kap)))) _ gam :=
    ((hasDerivAt_id' _).const_mul kap).fun_div (((((hasDerivAt_id' _).fun_pow 2).fun_add ((hasDerivAt_id' _).const_mul (√kap))).add_const (KK + 3 * kap)).const_mul 2) (by positivity)
  rw [hder.deriv]
  field_simp
  ring

/-- With the constants κ = K = 1 of the cosine potential, the guaranteed rate reduces to λ = γ/(2(γ²+γ+4)). -/
theorem guaranteed_rate_for_cosine_potential (gam lamc : ℝ) (hgam : 0 < gam)
    (elamc : lamc = 1 * gam / (2 * (gam ^ 2 + √1 * gam + (1 + 3 * 1)))) :
    lamc = gam / (2 * (gam ^ 2 + gam + 4)) := by
  subst elamc
  ring

end GuaranteedDecayRateOfUnderdampedLangevin
